import Mathlib

/-!
# Writing a 1 to a DRAM Cell through a Square-Law Transistor

A DRAM cell, initially at zero volts, is charged through its access transistor, with gate and bit line at the same constant supply voltage. The transistor is saturated and follows the square law; capacitance and threshold voltage are constant, and leakage is neglected.

tt is the time since charging began, kk the transconductance parameter, CC the cell capacitance, aa the supply voltage minus the threshold voltage, and uu the deficit, aa minus the cell voltage. The deficit equals the gate overdrive.

Two readings at times p1 and p2 give cell voltages v1 and v2; As is the value of aa calculated from them. In the last theorem, x is the gate overdrive and w the voltage scale of a modelled subthreshold current proportional to exp(x/w), whose logarithmic slope is 1/w.
-/

open Real

namespace WritingAToADramCell

/-- The deficit aa/(1 + kk·aa·tt/(2·CC)) satisfies the charging equation: CC times its time derivative equals −kk·uu²/2. -/
theorem deficit_satisfies_square_law_charging_equation (tt kk CC aa uu : ℝ) (htt : 0 < tt) (hkk : 0 < kk) (hCC : 0 < CC) (haa : 0 < aa)
    (euu : uu = aa / (1 + kk * aa * tt / (2 * CC))) :
    CC * deriv (fun tt ↦ aa / (1 + kk * aa * tt / (2 * CC))) tt = (-kk) * uu ^ 2 / 2 := by
  subst euu
  have hder : HasDerivAt (fun tt ↦ aa / (1 + kk * aa * tt / (2 * CC))) _ tt :=
    (hasDerivAt_const _ aa).fun_div ((((hasDerivAt_id' _).const_mul (kk * aa)).div_const (2 * CC)).const_add 1) (by positivity)
  rw [hder.deriv]
  field_simp
  ring

/-- At time zero, the formula for the deficit gives aa, the supply voltage minus the threshold voltage. -/
theorem initial_deficit_eq_supply_minus_threshold (kk CC aa : ℝ) (hkk : 0 < kk) (hCC : 0 < CC) (haa : 0 < aa)
    (hne : 1 + kk * aa * 0 / (2 * CC) ≠ 0) :
    aa / (1 + kk * aa * 0 / (2 * CC)) = aa := by
  ring

/-- Under the charging law, time divided by cell voltage is a straight line in time, with slope 1/aa and intercept 2·CC/(kk·aa²). -/
theorem time_over_cell_voltage_linear_in_time (tt kk CC aa uu : ℝ) (htt : 0 < tt) (hkk : 0 < kk) (hCC : 0 < CC) (haa : 0 < aa)
    (hne : aa - uu ≠ 0) (euu : uu = aa / (1 + kk * aa * tt / (2 * CC))) :
    tt / (aa - uu) = 2 * CC / (kk * aa ^ 2) + tt / aa := by
  subst euu
  field_simp
  ring

/-- The derivative of As with respect to the second voltage reading v2, with the times and v1 held fixed, is As²·p2/((p2 − p1)·v2²). -/
theorem deriv_inferred_voltage_wrt_second_reading (p1 p2 v1 v2 As : ℝ) (hp1 : 0 < p1) (hp2 : 0 < p2) (hv1 : 0 < v1) (hv2 : 0 < v2)
    (hne : p2 / v2 - p1 / v1 ≠ 0) (hne1 : (p2 - p1) * v2 ^ 2 ≠ 0)
    (eAs : As = (p2 - p1) / (p2 / v2 - p1 / v1)) :
    deriv (fun v2 ↦ (p2 - p1) / (p2 / v2 - p1 / v1)) v2 = As ^ 2 * p2 / ((p2 - p1) * v2 ^ 2) := by
  subst eAs
  have hder : HasDerivAt (fun v2 ↦ (p2 - p1) / (p2 / v2 - p1 / v1)) _ v2 :=
    (hasDerivAt_const _ (p2 - p1)).fun_div (((hasDerivAt_const _ p2).fun_div (hasDerivAt_id' _) (by positivity)).sub_const (p1 / v1)) hne
  rw [hder.deriv]
  field_simp
  ring

/-- The derivative of As with respect to the first voltage reading v1, with the times and v2 held fixed, is −As²·p1/((p2 − p1)·v1²). -/
theorem deriv_inferred_voltage_wrt_first_reading (p1 p2 v1 v2 As : ℝ) (hp1 : 0 < p1) (hp2 : 0 < p2) (hv1 : 0 < v1) (hv2 : 0 < v2)
    (hne : p2 / v2 - p1 / v1 ≠ 0) (hne1 : (p2 - p1) * v1 ^ 2 ≠ 0)
    (eAs : As = (p2 - p1) / (p2 / v2 - p1 / v1)) :
    deriv (fun v1 ↦ (p2 - p1) / (p2 / v2 - p1 / v1)) v1 = (-As ^ 2) * p1 / ((p2 - p1) * v1 ^ 2) := by
  subst eAs
  have hder : HasDerivAt (fun v1 ↦ (p2 - p1) / (p2 / v2 - p1 / v1)) _ v1 :=
    (hasDerivAt_const _ (p2 - p1)).fun_div (((hasDerivAt_const _ p1).fun_div (hasDerivAt_id' _) (by positivity)).const_sub (p2 / v2)) hne
  rw [hder.deriv]
  field_simp
  ring

/-- At a gate overdrive of 2w, the square-law current kk·x²/2 has the logarithmic slope 1/w. -/
theorem square_law_log_slope_at_twice_subthreshold_scale (kk w : ℝ) (hkk : 0 < kk) (hw : 0 < w) :
    deriv (fun x ↦ log (kk * x ^ 2 / 2)) (2 * w) = 1 / w := by
  have hder : HasDerivAt (fun x ↦ log (kk * x ^ 2 / 2)) _ (2 * w) :=
    ((((hasDerivAt_id' _).fun_pow 2).const_mul kk).div_const 2).log (by positivity)
  rw [hder.deriv]
  field_simp
  ring

end WritingAToADramCell
